import Mathlib

/-!
# Donnan equilibrium: salt dependence of the osmotic pressure and the boundary-layer charge density

A compartment of liquid holds immobile charge of uniform density −eX and is in equilibrium at temperature T with a large reservoir of ideal 1:1 electrolyte. Here e is the elementary charge, k is Boltzmann's constant, X > 0 is the number density of fixed charges, and n > 0 is the reservoir number density of each ion species. The ions are point charges, and electrostatics is treated in the mean field. With y = eψ/kT, where ψ is the local potential measured from the reservoir, the cation and anion densities are n·exp(−y) and n·exp(y). For a thick compartment with an electroneutral interior, the osmotic pressure Π obeys Π/kT = √(X² + 4n²) − 2n. These expressions are taken as given. The theorems verify two derivatives: that of Π/kT with respect to n, and one with respect to y used to integrate the Poisson–Boltzmann equation across a planar boundary layer.
-/

open Real

namespace DonnanEquilibriumSaltDependenceOfThe

/-- At fixed X, the derivative of Π/kT = √(X² + 4n²) − 2n with respect to the reservoir concentration n is −2(1 − 2n/√(X² + 4n²)). -/
theorem osmotic_pressure_deriv_reservoir_concentration (X n : ℝ) (hX : 0 < X) (hn : 0 < n) :
    deriv (fun n ↦ √(X ^ 2 + 4 * n ^ 2) - 2 * n) n = (-2) * (1 - 2 * n / √(X ^ 2 + 4 * n ^ 2)) := by
  have hder : HasDerivAt (fun n ↦ √(X ^ 2 + 4 * n ^ 2) - 2 * n) _ n :=
    (((((hasDerivAt_id' _).fun_pow 2).const_mul 4).const_add (X ^ 2)).sqrt (by positivity)).fun_sub ((hasDerivAt_id' _).const_mul 2)
  rw [hder.deriv]
  ring

/-- The derivative of 2n·cosh y + Xy with respect to the reduced potential y is −(n·exp(−y) − n·exp(y) − X). This is minus the local charge density of cations, anions and fixed charges in the compartment, in units of e. -/
theorem first_integral_term_deriv_eq_neg_charge_density (X n y : ℝ) (hX : 0 < X) (hn : 0 < n) :
    deriv (fun y ↦ 2 * n * cosh y + X * y) y = -(n * exp (-y) - n * exp y - X) := by
  have hder : HasDerivAt (fun y ↦ 2 * n * cosh y + X * y) _ y :=
    ((hasDerivAt_id' _).cosh.const_mul (2 * n)).fun_add ((hasDerivAt_id' _).const_mul X)
  rw [hder.deriv]
  simp only [Real.sinh_eq, Real.cosh_eq, Real.tanh_eq_sinh_div_cosh]
  field_simp
  ring

end DonnanEquilibriumSaltDependenceOfThe
